import Mathlib

/-!
# Linearised delayed feedback and relaxation damping in a semiconductor laser

A single-mode semiconductor laser receives its own field back from a distant reflector after one round trip. Its steady field is multiplied by a small perturbation exp(a + iφ). The feedback term, divided by the field and the feedback rate, is exp(−i·th − e·(x + i·t)). Here th is the laser's angular frequency times the round-trip time, x and t are the present values of a and φ minus those one round trip earlier, and e scales both differences.

For the laser without feedback, perturbations vary as exp(s·time), with s taken real and positive. With gain G, carrier number N and photon number S, gn is the inverse carrier lifetime plus S·∂G/∂N, and gp is −S·∂G/∂S. The relaxation oscillation has undamped angular frequency w, and chi is minus half the gain change divided by a.
-/

open Real

namespace LinearisedDelayedFeedbackAndRelaxationDamping

/-- The real part of the normalised feedback term has the derivative −(x cos th + t sin th) with respect to the perturbation scale e at the steady state e = 0. -/
theorem deriv_re_feedback_at_steady_state (x t th : ℝ) (hx : 0 < x) (ht : 0 < t) :
    deriv (fun e ↦ exp ((-e) * x) * cos (th + e * t)) 0 = -(x * cos th + t * sin th) := by
  have hder : HasDerivAt (fun e ↦ exp ((-e) * x) * cos (th + e * t)) _ 0 :=
    ((hasDerivAt_id' _).fun_neg.mul_const x).exp.fun_mul (((hasDerivAt_id' _).mul_const t).const_add th).cos
  rw [hder.deriv]
  simp
  ring

/-- The imaginary part of the normalised feedback term has the derivative x sin th − t cos th with respect to the perturbation scale e at the steady state e = 0. -/
theorem deriv_im_feedback_at_steady_state (x t th : ℝ) (hx : 0 < x) (ht : 0 < t) :
    deriv (fun e ↦ (-exp ((-e) * x)) * sin (th + e * t)) 0 = x * sin th - t * cos th := by
  have hder : HasDerivAt (fun e ↦ (-exp ((-e) * x)) * sin (th + e * t)) _ 0 :=
    ((hasDerivAt_id' _).fun_neg.mul_const x).exp.fun_neg.fun_mul (((hasDerivAt_id' _).mul_const t).const_add th).sin
  rw [hder.deriv]
  simp
  ring

/-- With the gain response chi = gp + (w² − gn·gp)/(s + gn), the product (s + gn)(s + chi) equals the relaxation-oscillation polynomial s² + (gn + gp)s + w². -/
theorem gain_response_gives_relaxation_polynomial (s gn gp w chi : ℝ) (hs : 0 < s) (hgn : 0 < gn) (hgp : 0 < gp) (hw : 0 < w)
    (echi : chi = gp + (w ^ 2 - gn * gp) / (s + gn)) :
    (s + gn) * (s + chi) = s ^ 2 + (gn + gp) * s + w ^ 2 := by
  subst echi
  field_simp
  ring

end LinearisedDelayedFeedbackAndRelaxationDamping
